import Mathlib

/-!
# Antenna charging of a gate oxide: stored charge and slope of the Fowler–Nordheim current

An antenna, a conductor exposed to a plasma or ion beam, is wired to a gate. The charge it collects raises the uniform field f in the gate oxide until tunnelling balances the collected current. The gate has area sg and oxide thickness da. The antenna has area ra·sg, where ra is the antenna ratio, and lies on an insulator of thickness db. Both dielectrics have permittivity ep. Gate and antenna form parallel-plate capacitors with the grounded substrate, connected in parallel at voltage f·da. The tunnel current density is taken to follow the Fowler–Nordheim law a·f²·exp(−b/f), with constant prefactor a and characteristic field b. All quantities are positive.
-/

open Real

namespace AntennaChargingOfAGateOxide

/-- The combined capacitance of gate and antenna, times the voltage f·da and divided by the gate area, equals the oxide field f times the effective permittivity ep·(1 + ra·da/db). -/
theorem stored_charge_per_gate_area (f sg ra da db ep : ℝ) (hf : 0 < f) (hsg : 0 < sg) (hra : 0 < ra) (hda : 0 < da)
    (hdb : 0 < db) (hep : 0 < ep) :
    (ep * sg / da + ep * ra * sg / db) * f * da / sg = ep * (1 + ra * da / db) * f := by
  field_simp

/-- At a positive oxide field f, the derivative of the Fowler–Nordheim current density a·f²·exp(−b/f) with respect to f is a·(2f + b)·exp(−b/f). -/
theorem fowler_nordheim_current_field_derivative (f a b : ℝ) (hf : 0 < f) (ha : 0 < a) (hb : 0 < b) :
    deriv (fun f ↦ a * f ^ 2 * exp ((-b) / f)) f = a * (2 * f + b) * exp ((-b) / f) := by
  have hder : HasDerivAt (fun f ↦ a * f ^ 2 * exp ((-b) / f)) _ f :=
    (((hasDerivAt_id' _).fun_pow 2).const_mul a).fun_mul ((hasDerivAt_const _ (-b)).fun_div (hasDerivAt_id' _) (by positivity)).exp
  rw [hder.deriv]
  field_simp
  ring

end AntennaChargingOfAGateOxide
